import Mathlib

/-!
# Second moment and dipole in the finite-size energy of a charged periodic cell

A charge distribution sits in a periodic cube of edge L with a uniform neutralising background. If the distribution is the same as in isolation, the L⁻³ term of its energy shift is, in Gaussian units, 2π/(3L³) times the total charge times the second moment, minus the squared dipole. The theorems concern this combination of moments.

Two point charges z1 and z2 lie in a plane through the origin, at (x1, y1) and (x2, y2). For a general distribution, q is the total charge and Q2 the second moment, the integral of charge density times squared distance from the origin. The dipole lies along a fixed axis and has the signed component pd on it. The origin is moved along this axis by the signed displacement b.
-/

open Real

namespace SecondMomentAndDipoleInThe

/-- For two point charges in a plane, the product of the charges times their squared distance equals the total charge times the second moment, minus the squared dipole. -/
theorem charge_product_mul_sq_distance_eq_moments (z1 z2 x1 x2 y1 y2 : ℝ) :
    z1 * z2 * ((x1 - x2) ^ 2 + (y1 - y2) ^ 2) = (z1 + z2) * (z1 * (x1 ^ 2 + y1 ^ 2) + z2 * (x2 ^ 2 + y2 ^ 2)) - (z1 * x1 + z2 * x2) ^ 2 - (z1 * y1 + z2 * y2) ^ 2 := by
  ring

/-- When the origin moves by b along the dipole axis, the dipole becomes pd − q·b and the second moment Q2 − 2·b·pd + q·b². The total charge times the second moment, minus the squared dipole, keeps its value. -/
theorem moment_combination_invariant_under_origin_shift (q pd Q2 b : ℝ) :
    q * (Q2 - 2 * b * pd + q * b ^ 2) - (pd - q * b) ^ 2 = q * Q2 - pd ^ 2 := by
  ring

end SecondMomentAndDipoleInThe
